import Mathlib

/-!
# Temperature dependence of phonon-assisted absorption in an indirect-gap semiconductor

A semiconductor with an indirect gap absorbs a photon of fixed energy hv while absorbing or emitting one phonon of constant energy Ep. The bands are parabolic, the valence states full and the conduction states empty; electron and hole are free of each other. Apart from the phonon occupation, the squared transition matrix element is constant.

T is the absolute temperature, kb the Boltzmann constant and ns the mean number of phonons per mode in thermal equilibrium. The gap is gs = G − b·T, where G is its value extrapolated linearly to T = 0, and dg = −b is its derivative with respect to T. The excess energies are Da = hv − gs + Ep for phonon absorption and De = hv − gs − Ep for phonon emission. For open branches, bas and bes are the respective derivatives of the logarithm of the absorption coefficient with respect to T.
-/

open Real

namespace TemperatureDependenceOfPhononAssistedAbsorption

/-- At constant phonon energy, the derivative of the mean phonon number with respect to temperature is ns·(ns + 1)·Ep/(kb·T²). -/
theorem deriv_phonon_occupation_wrt_temperature (T Ep kb ns : ℝ) (hT : 0 < T) (hEp : 0 < Ep) (hkb : 0 < kb)
    (hne : exp (Ep / (kb * T)) - 1 ≠ 0) (ens : ns = 1 / (exp (Ep / (kb * T)) - 1)) :
    deriv (fun T ↦ 1 / (exp (Ep / (kb * T)) - 1)) T = ns * (ns + 1) * Ep / (kb * T ^ 2) := by
  subst ens
  have hder : HasDerivAt (fun T ↦ 1 / (exp (Ep / (kb * T)) - 1)) _ T :=
    (hasDerivAt_const _ 1).fun_div (((hasDerivAt_const _ Ep).fun_div ((hasDerivAt_id' _).const_mul kb) (by positivity)).exp.sub_const 1) hne
  rw [hder.deriv]
  field_simp
  ring

/-- The temperature coefficient of the phonon-emission branch minus that of the phonon-absorption branch equals Ep·(−4·dg/(Da·De) − 1/(kb·T²)). -/
theorem emission_sub_absorption_temperature_coefficient (T hv G b Ep kb gs Da De dg ns bas bes : ℝ) (hT : 0 < T) (hhv : 0 < hv) (hG : 0 < G)
    (hb : 0 < b) (hEp : 0 < Ep) (hkb : 0 < kb) (hne : exp (Ep / (kb * T)) - 1 ≠ 0)
    (hne1 : Da ≠ 0) (hne2 : De ≠ 0) (hne3 : Da * De ≠ 0) (egs : gs = G - b * T)
    (eDa : Da = hv - gs + Ep) (eDe : De = hv - gs - Ep) (edg : dg = -b)
    (ens : ns = 1 / (exp (Ep / (kb * T)) - 1))
    (ebas : bas = (-2) * dg / Da + (ns + 1) * Ep / (kb * T ^ 2))
    (ebes : bes = (-2) * dg / De + ns * Ep / (kb * T ^ 2)) :
    bes - bas = Ep * ((-4) * dg / (Da * De) - 1 / (kb * T ^ 2)) := by
  subst ebes ebas ens edg eDe eDa egs
  field_simp
  ring

end TemperatureDependenceOfPhononAssistedAbsorption
